import Mathlib

/-!
# Coulomb energy shift between the configurations lⁿ and l^(Ns−n) of an atomic shell

An atomic shell of angular momentum l has Ns = 4l+2 spin orbitals sharing one radial function, the same for every occupation. The Coulomb repulsion of n electrons is compared with that of Ns − n electrons (n holes).

F0 is the Slater integral F⁰, and Sig = (2l+1) Σ wₖFᵏ, summed over k = 2, 4, …, 2l, where Fᵏ are Slater integrals and wₖ is the squared 3j symbol (l k l; 0 0 0). The average pair energy is ep = F0 − Sig/(Ns − 1).

Two facts are taken as premises. Each electron of the filled shell has direct-minus-exchange energy (Ns − 1)·ep with the others. The repulsion of n electrons is F0·n(n − 1)/2 − Sig·n/2 plus squared tensor operators unchanged by exchanging electrons and holes. The theorems are algebraic steps with all variables positive reals.
-/

open Real

namespace CoulombEnergyShiftBetweenTheConfigurations

/-- The filled-shell energy Ns(Ns − 1)·ep/2, less (Ns − 1)·ep for each of n removed electrons, equals (Ns − 2n)(Ns − 1)·ep/2. -/
theorem filled_shell_energy_minus_removed_interactions (n ep Ns : ℝ) (hn : 0 < n) (hep : 0 < ep) (hNs : 0 < Ns) :
    Ns * (Ns - 1) * ep / 2 - n * (Ns - 1) * ep = (Ns - 2 * n) * (Ns - 1) * ep / 2 := by
  ring

/-- The number of pairs among Ns − n electrons minus the number of pairs among n electrons is (Ns − 2n)(Ns − 1)/2. -/
theorem pair_count_difference_holes_vs_electrons (n Ns : ℝ) (hn : 0 < n) (hNs : 0 < Ns) :
    (Ns - n) * (Ns - n - 1) / 2 - n * (n - 1) / 2 = (Ns - 2 * n) * (Ns - 1) / 2 := by
  ring

/-- For Ns ≠ 1, replacing n by Ns − n changes the part F0·n(n − 1)/2 − Sig·n/2 of the repulsion by (Ns − 2n)(Ns − 1)/2 times the average pair energy F0 − Sig/(Ns − 1). -/
theorem shift_of_occupation_dependent_repulsion (n F0 Sig Ns : ℝ) (hn : 0 < n) (hF0 : 0 < F0) (hSig : 0 < Sig) (hNs : 0 < Ns)
    (hne : Ns - 1 ≠ 0) :
    F0 * (Ns - n) * (Ns - n - 1) / 2 - Sig * (Ns - n) / 2 - (F0 * n * (n - 1) / 2 - Sig * n / 2) = (Ns - 2 * n) * (Ns - 1) * (F0 - Sig / (Ns - 1)) / 2 := by
  field_simp
  ring

end CoulombEnergyShiftBetweenTheConfigurations
